import Mathlib

/-!
# Energy cost of adding a ninth and a tenth d electron in a model of the NiF₆ octahedron

The NiF₆ octahedron in KNiF₃ is modelled with the formal valences Ni²⁺ and F⁻, so that the reference configuration is d⁸ with filled ligand shells. All five nickel d orbitals are assumed to share one bare one-electron level, denoted ed. The d electrons are assumed to interact through the term Us·N(N − 1)/2, where N is the number of d electrons and Us is the repulsion energy U of each pair of them. Without hybridisation with the fluorine ligands, a d shell with N electrons therefore has the energy N·ed + Us·N(N − 1)/2. The theorems evaluate the differences of this expression between N = 9 and N = 8 and between N = 10 and N = 9, for arbitrary real ed and Us.
-/

open Real

namespace EnergyCostOfAddingANinth

/-- The energy of the d⁹ shell exceeds that of the d⁸ shell by ed + 8·Us, the cost of adding a ninth d electron. -/
theorem ninth_d_electron_addition_energy (ed Us : ℝ) :
    9 * ed + Us * 9 * (9 - 1) / 2 - (8 * ed + Us * 8 * (8 - 1) / 2) = ed + 8 * Us := by
  ring

/-- The energy of the d¹⁰ shell exceeds that of the d⁹ shell by ed + 9·Us, the cost of adding a tenth d electron. -/
theorem tenth_d_electron_addition_energy (ed Us : ℝ) :
    10 * ed + Us * 10 * (10 - 1) / 2 - (9 * ed + Us * 9 * (9 - 1) / 2) = ed + 9 * Us := by
  ring

end EnergyCostOfAddingANinth
